import Mathlib

/-!
# Tetrahedral H₄: the London formula and coordinates with opposite edges equal

Four clamped hydrogen atoms, each with one electron in an orthonormal orbital, obey H = Q − Σ Kᵢⱼ Pᵢⱼ (sum over i < j), with spin-independent energy Q, exchange parameters Kᵢⱼ and spin exchanges Pᵢⱼ. The exchange sums are aa = K₁₂ + K₃₄, bb = K₁₄ + K₂₃ and cc = K₁₃ + K₂₄. In an orthonormal singlet basis, H has diagonal elements Q ∓ X and off-diagonal element −Y, where X = (bb + cc)/2 − aa and Y = (√3/2)(cc − bb). The singlet energies are Q ± √(X² + Y²).

The tetrahedron is distorted with opposite edges kept equal, of lengths ra = r₁₂ = r₃₄, rb = r₁₄ = r₂₃ and rc = r₁₃ = r₂₄. Atoms 1 to 4 are placed at (0,0,0), (0,v,w), (u,v,0) and (u,0,w); usq, vsq and wsq stand for u², v² and w².
-/

open Real

namespace TetrahedralHTheLondonFormulaAnd

/-- The quantity X² + Y² under the square root in the singlet energies equals half the sum of the squared pairwise differences of the three exchange sums. -/
theorem london_radicand_eq_half_sum_of_squared_differences (aa bb cc : ℝ) :
    ((bb + cc) / 2 - aa) ^ 2 + (√3 / 2 * (cc - bb)) ^ 2 = ((aa - bb) ^ 2 + (bb - cc) ^ 2 + (cc - aa) ^ 2) / 2 := by
  field_simp
  rw [Real.sq_sqrt (by positivity)]
  ring

/-- With v² = (ra² + rc² − rb²)/2 and w² = (ra² + rb² − rc²)/2, the squared distance v² + w² between atoms 1 and 2 equals ra². -/
theorem squared_distance_12_eq_ra_sq (ra rb rc vsq wsq : ℝ) (hra : 0 < ra) (hrb : 0 < rb) (hrc : 0 < rc)
    (evsq : vsq = (ra ^ 2 + rc ^ 2 - rb ^ 2) / 2)
    (ewsq : wsq = (ra ^ 2 + rb ^ 2 - rc ^ 2) / 2) :
    vsq + wsq = ra ^ 2 := by
  subst ewsq evsq
  ring

/-- With u² = (rc² + rb² − ra²)/2 and w² = (ra² + rb² − rc²)/2, the squared distance u² + w² between atoms 1 and 4 equals rb². -/
theorem squared_distance_14_eq_rb_sq (ra rb rc usq wsq : ℝ) (hra : 0 < ra) (hrb : 0 < rb) (hrc : 0 < rc)
    (eusq : usq = (rc ^ 2 + rb ^ 2 - ra ^ 2) / 2)
    (ewsq : wsq = (ra ^ 2 + rb ^ 2 - rc ^ 2) / 2) :
    usq + wsq = rb ^ 2 := by
  subst ewsq eusq
  ring

/-- With u² = (rc² + rb² − ra²)/2 and v² = (ra² + rc² − rb²)/2, the squared distance u² + v² between atoms 1 and 3 equals rc². -/
theorem squared_distance_13_eq_rc_sq (ra rb rc usq vsq : ℝ) (hra : 0 < ra) (hrb : 0 < rb) (hrc : 0 < rc)
    (eusq : usq = (rc ^ 2 + rb ^ 2 - ra ^ 2) / 2)
    (evsq : vsq = (ra ^ 2 + rc ^ 2 - rb ^ 2) / 2) :
    usq + vsq = rc ^ 2 := by
  subst evsq eusq
  ring

end TetrahedralHTheLondonFormulaAnd
